import Mathlib

/-!
# Electron-Beam Plasma: Stopping Power and Net Attachment Loss

An electron beam ionises a homogeneous gas in which plasma electrons attach to form negative ions.

In the first theorem, u is the kinetic energy of a beam electron, non-relativistic and fast compared with the bound electrons. Bethe's formula then makes the stopping power a constant times log (g * u) / u, where g = exp((1 − ln 2)/2)/I and I is the mean excitation energy of the molecule.

In the second theorem, u is the density of plasma electrons, v their attachment frequency, q the density of positive ions, b the coefficient of recombination between negative and positive ions, and d the frequency with which a negative ion releases its electron. Negative ions are lost by these two processes alone, so their steady density is v * u / (b * q + d).
-/

open Real

namespace ElectronBeamPlasmaStoppingPowerAnd

/-- For a stopping power proportional to log (g * u) / u, the derivative of its logarithm with respect to the logarithm of the beam electron energy u is 1 / log (g * u) − 1, provided log (g * u) is not zero. -/
theorem bethe_stopping_power_log_log_slope (g u : ℝ) (hg : 0 < g) (hu : 0 < u) (hne : log (g * u) / u ≠ 0) (hne1 : log (g * u) ≠ 0) :
    u * deriv (fun u ↦ log (g * u) / u) u / (log (g * u) / u) = 1 / log (g * u) - 1 := by
  have hder : HasDerivAt (fun u ↦ log (g * u) / u) _ u :=
    (((hasDerivAt_id' _).const_mul g).log (by positivity)).fun_div (hasDerivAt_id' _) (by positivity)
  rw [hder.deriv]
  grind

/-- With the negative-ion density v * u / (b * q + d), the attachment rate v * u minus the rate of electron release from negative ions equals the attachment rate times b * q / (b * q + d). -/
theorem net_attachment_loss_with_detachment (b v u d q : ℝ) (hb : 0 < b) (hv : 0 < v) (hu : 0 < u) (hd : 0 < d) (hq : 0 < q) :
    v * u - d * v * u / (b * q + d) = v * u * b * q / (b * q + d) := by
  field_simp
  ring

end ElectronBeamPlasmaStoppingPowerAnd
